import Mathlib

/-!
# Oxygen-vacancy fraction of zirconia doped with a trivalent cation

Consider a model of zirconia, ZrO₂, with two anion sites per cation site. All cation sites are filled, and a trivalent dopant M, such as yttrium, substitutes for Zr. The ions carry fixed charges (Zr⁴⁺, M³⁺, O²⁻), and there are no interstitials, excess electrons or holes, so oxygen vacancies alone compensate the dopant's charge deficit.

The symbol x is the fraction of cation sites occupied by M, giving the formula Zr₁₋ₓMₓO₂₋ₓ/₂. The symbol y is the mole fraction of M₂O₃ in a mixture of ZrO₂ and M₂O₃. One mole of this mixture contains 1 + y moles of cations, of which 2y are dopants, so x = 2y/(1 + y). Each ZrO₂ unit brings two anion sites and two oxygen ions; each M₂O₃ unit brings four anion sites and three oxygen ions. The theorems are algebraic identities for these counts, with x and y positive.
-/

open Real

namespace OxygenVacancyFractionOfZirconiaDoped

/-- The charges of 1 − x ions Zr⁴⁺, x ions M³⁺ and 2 − x/2 ions O²⁻ sum to zero. -/
theorem doped_formula_is_charge_neutral (x : ℝ) (hx : 0 < x) :
    4 * (1 - x) + 3 * x - 2 * (2 - x / 2) = 0 := by
  ring

/-- With 2 − x/2 oxygen ions on two anion sites per cation, the vacant fraction of anion sites is x/4. -/
theorem vacant_fraction_eq_quarter_of_dopant_cation_fraction (x : ℝ) (hx : 0 < x) :
    1 - (2 - x / 2) / 2 = x / 4 := by
  ring

/-- Substituting the dopant cation fraction x = 2y/(1 + y) into the vacant fraction x/4 gives y/(2(1 + y)). -/
theorem vacant_fraction_in_terms_of_oxide_mole_fraction (y : ℝ) (hy : 0 < y) :
    2 * y / (1 + y) / 4 = y / (2 * (1 + y)) := by
  field_simp
  ring

/-- With 2(1 − y) + 3y moles of oxygen ions on 2(1 − y) + 4y moles of anion sites per mole of mixed oxide, the vacant fraction of anion sites is y/(2(1 + y)). -/
theorem vacant_fraction_from_counting_anion_sites (y : ℝ) (hy : 0 < y) (hne : 2 * (1 - y) + 4 * y ≠ 0) :
    1 - (2 * (1 - y) + 3 * y) / (2 * (1 - y) + 4 * y) = y / (2 * (1 + y)) := by
  grind

end OxygenVacancyFractionOfZirconiaDoped
